import Mathlib

/-!
# Hydrogen inhibition of silane pyrolysis through silylene

Silane decomposes by SiH₄ ⇌ SiH₂ + H₂ and irreversible SiH₂ + SiH₄ → Si₂H₆ in an ideal, well-mixed, isothermal gas at fixed volume. The constant rate coefficients are a (dissociation), b (its reverse) and g (capture of silylene, SiH₂, by silane). The number densities of silane and hydrogen are s and w, and lam = b·w + g·s is silylene's first-order removal coefficient. The silylene density at time t, starting from zero with s and w held fixed, is xt; its stationary value is xs = a·s/lam. With silylene stationary, loss = 2·a·g·s²/lam is the silane loss rate −ds/dt. As conversion proceeds, silylene stays stationary and one H₂ forms per two SiH₄ lost; f is the fraction of silane converted, m the initial hydrogen-to-silane density ratio, and r = b/g.
-/

open Real

namespace HydrogenInhibitionOfSilanePyrolysisThrough

/-- At fixed silane and hydrogen densities, the silylene density xt = (a·s/lam)·(1 − exp(−lam·t)) has a time derivative equal to its formation by dissociation minus its removal by hydrogen and by silane. -/
theorem silylene_transient_satisfies_rate_equation (a b g s w t lam xt : ℝ) (ha : 0 < a) (hb : 0 < b) (hg : 0 < g) (hs : 0 < s) (hw : 0 < w)
    (ht : 0 < t) (elam : lam = b * w + g * s)
    (ext : xt = a * s / lam * (1 - exp ((-lam) * t))) :
    deriv (fun t ↦ a * s / (b * w + g * s) * (1 - exp ((-(b * w + g * s)) * t))) t = a * s - b * w * xt - g * s * xt := by
  subst ext elam
  have hder : HasDerivAt (fun t ↦ a * s / (b * w + g * s) * (1 - exp ((-(b * w + g * s)) * t))) _ t :=
    (((hasDerivAt_id' _).const_mul (-(b * w + g * s))).exp.const_sub 1).const_mul (a * s / (b * w + g * s))
  rw [hder.deriv]
  field_simp
  ring

/-- With silylene stationary, the rate of dissociation minus that of the reverse step plus that of capture equals the silane loss rate 2·a·g·s²/lam. -/
theorem silane_balance_gives_loss_rate (a b g s w lam loss xs : ℝ) (ha : 0 < a) (hb : 0 < b) (hg : 0 < g) (hs : 0 < s)
    (hw : 0 < w) (elam : lam = b * w + g * s) (eloss : loss = 2 * a * g * s ^ 2 / lam)
    (exs : xs = a * s / lam) :
    a * s - b * w * xs + g * s * xs = loss := by
  subst exs eloss elam
  field_simp
  ring

/-- With silylene stationary, the rate of dissociation minus that of the reverse step is half the silane loss rate. -/
theorem net_dissociation_is_half_loss_rate (a b g s w lam loss xs : ℝ) (ha : 0 < a) (hb : 0 < b) (hg : 0 < g) (hs : 0 < s)
    (hw : 0 < w) (elam : lam = b * w + g * s) (eloss : loss = 2 * a * g * s ^ 2 / lam)
    (exs : xs = a * s / lam) :
    a * s - b * w * xs = loss / 2 := by
  subst exs eloss elam
  field_simp
  ring

/-- The apparent order in silane, s times the derivative of the logarithm of the loss rate with respect to s at fixed hydrogen density, is 1 + b·w/lam. -/
theorem apparent_order_in_silane (a b g s w lam : ℝ) (ha : 0 < a) (hb : 0 < b) (hg : 0 < g) (hs : 0 < s) (hw : 0 < w)
    (elam : lam = b * w + g * s) :
    s * deriv (fun s ↦ log (2 * a * g * s ^ 2 / (b * w + g * s))) s = 1 + b * w / lam := by
  subst elam
  have hder : HasDerivAt (fun s ↦ log (2 * a * g * s ^ 2 / (b * w + g * s))) _ s :=
    ((((hasDerivAt_id' _).fun_pow 2).const_mul (2 * a * g)).fun_div (((hasDerivAt_id' _).const_mul g).const_add (b * w)) (by positivity)).log (by positivity)
  rw [hder.deriv]
  field_simp
  ring

/-- The apparent order in hydrogen, w times the derivative of the logarithm of the loss rate with respect to w at fixed silane density, is −b·w/lam. -/
theorem apparent_order_in_hydrogen (a b g s w lam : ℝ) (ha : 0 < a) (hb : 0 < b) (hg : 0 < g) (hs : 0 < s) (hw : 0 < w)
    (elam : lam = b * w + g * s) :
    w * deriv (fun w ↦ log (2 * a * g * s ^ 2 / (b * w + g * s))) w = (-b) * w / lam := by
  subst elam
  have hder : HasDerivAt (fun w ↦ log (2 * a * g * s ^ 2 / (b * w + g * s))) _ w :=
    ((hasDerivAt_const _ (2 * a * g * s ^ 2)).fun_div (((hasDerivAt_id' _).const_mul b).add_const (g * s)) (by positivity)).log (by positivity)
  rw [hder.deriv]
  field_simp
  ring

/-- At the hydrogen density g·s/b the silane loss rate equals a·s, half of its hydrogen-free value 2·a·s. -/
theorem hydrogen_density_that_halves_loss_rate (a b g s : ℝ) (ha : 0 < a) (hb : 0 < b) (hg : 0 < g) (hs : 0 < s) :
    2 * a * g * s ^ 2 / (b * (g * s / b) + g * s) = a * s := by
  field_simp
  ring

/-- The expression −(1 − r/2)·ln(1 − f) + r·(m + 1/2)·f/(1 − f) for 2·a times the time to reach conversion f has the derivative 1/(1 − f) + r·(m + f/2)/(1 − f)² with respect to f. This is the value of 2·a·dt/df that the rate law requires. -/
theorem conversion_time_formula_has_required_derivative (r m f : ℝ) (hr : 0 < r) (hm : 0 < m) (hf : 0 < f) (hne : 1 - f ≠ 0)
    (hne1 : (1 - f) ^ 2 ≠ 0) :
    deriv (fun f ↦ (-(1 - r / 2)) * log (1 - f) + r * (m + 1 / 2) * f / (1 - f)) f = 1 / (1 - f) + r * (m + f / 2) / (1 - f) ^ 2 := by
  have hder : HasDerivAt (fun f ↦ (-(1 - r / 2)) * log (1 - f) + r * (m + 1 / 2) * f / (1 - f)) _ f :=
    ((((hasDerivAt_id' _).const_sub 1).log hne).const_mul (-(1 - r / 2))).fun_add (((hasDerivAt_id' _).const_mul (r * (m + 1 / 2))).fun_div ((hasDerivAt_id' _).const_sub 1) hne)
  rw [hder.deriv]
  field_simp
  ring

/-- The expression for 2·a times the time to reach conversion f is zero at f = 0. -/
theorem conversion_time_formula_vanishes_at_zero_conversion (r m : ℝ) (hr : 0 < r) (hm : 0 < m) :
    (-(1 - r / 2)) * log (1 - 0) + r * (m + 1 / 2) * 0 / (1 - 0) = 0 := by
  norm_num

end HydrogenInhibitionOfSilanePyrolysisThrough
